import Mathlib

/-!
# Polymer chains without a bound acid generator

In a model photoresist polymer, some repeat units carry a covalently bound acid generator and the others are plain. Each unit is a generator unit with probability f, independently of all other units and of the chain length. The chain length n, counted in repeat units, follows the most-probable distribution (1 − p)pⁿ⁻¹ for n = 1, 2, 3, …, where p is the propagation probability and 1/(1 − p) is the number-average chain length. The number fraction of generator-free chains is the number of chains made of plain units alone, divided by the number of all chains. In the sums over chain lengths, x stands for p(1 − f), and x/(1 − x) is the closed form of the geometric series x + x² + x³ + ….
-/

open Real

namespace PolymerChainsWithoutABoundAcid

/-- The closed form x/(1 − x) of the geometric series has the derivative 1/(1 − x)² with respect to x. -/
theorem deriv_geometric_series_closed_form (x : ℝ) (hx : 0 < x) (hne : 1 - x ≠ 0) (hne1 : (1 - x) ^ 2 ≠ 0) :
    deriv (fun x ↦ x / (1 - x)) x = 1 / (1 - x) ^ 2 := by
  have hder : HasDerivAt (fun x ↦ x / (1 - x)) _ x :=
    (hasDerivAt_id' _).fun_div ((hasDerivAt_id' _).const_sub 1) hne
  rw [hder.deriv]
  ring

/-- The expression for the number fraction of generator-free chains in terms of the propagation probability equals the form written with the number-average chain length 1/(1 − p). -/
theorem generator_free_number_fraction_eq_form_in_mean_length (p f : ℝ) (hp : 0 < p) (hf : 0 < f) (hne : 1 - p * (1 - f) ≠ 0)
    (hne1 : 1 + f * (1 / (1 - p) - 1) ≠ 0) (hne2 : 1 - p ≠ 0) :
    (1 - f) * (1 - p) / (1 - p * (1 - f)) = (1 - f) / (1 + f * (1 / (1 - p) - 1)) := by
  field_simp
  ring

end PolymerChainsWithoutABoundAcid
